import Mathlib

/-!
# Two-state model of lithium in an electric field: sensitivity of the level shift and field-scale errors

A lithium atom in a uniform static electric field F is modelled by two states, 1s²2s and 1s²2p, with gap Δ, transition dipole d and zero-field polarisability α = 2d²/Δ. The field lowers the ground level by w, where w(w + Δ) = αΔF²/2, so w = √(Δ²/4 + αΔF²/2) − Δ/2. In the theorems, Dl is Δ, Fs is F, al is α and wal is w.

Given lowerings yi and yj at fields Fi and Fj, solving this relation gives the inferred gap Dinv = N/(yi·Fj² − yj·Fi²) and the inferred polarisability Ainv = 2·yi·yj·(yj − yi)/N, where N = yj²·Fi² − yi²·Fj². These formulas and the expression for w are taken as premises. The factor kk multiplies both fields, as a common calibration error would. Fields, yi, yj, kk, Dl and al are positive, and denominators are assumed nonzero.
-/

open Real

namespace TwoStateModelOfLithiumIn

/-- At fixed gap and field, the lowering w of the ground level satisfies α ∂w/∂α = w(w + Δ)/(2w + Δ). -/
theorem sensitivity_of_lowering_to_polarisability (Dl Fs al wal : ℝ) (hDl : 0 < Dl) (hFs : 0 < Fs) (hal : 0 < al) (hne : 2 * wal + Dl ≠ 0)
    (ewal : wal = √(Dl ^ 2 / 4 + al * Dl * Fs ^ 2 / 2) - Dl / 2) :
    al * deriv (fun al ↦ √(Dl ^ 2 / 4 + al * Dl * Fs ^ 2 / 2) - Dl / 2) al = wal * (wal + Dl) / (2 * wal + Dl) := by
  subst ewal
  have hder : HasDerivAt (fun al ↦ √(Dl ^ 2 / 4 + al * Dl * Fs ^ 2 / 2) - Dl / 2) _ al :=
    ((((((hasDerivAt_id' _).mul_const Dl).mul_const (Fs ^ 2)).div_const 2).const_add (Dl ^ 2 / 4)).sqrt (by positivity)).sub_const (Dl / 2)
  rw [hder.deriv]
  grind

/-- Multiplying both fields by the same factor kk, with the two lowerings held fixed, leaves the gap inferred from the two points unchanged. -/
theorem inferred_gap_invariant_under_field_scaling (kk Fi yi Fj yj Dinv : ℝ) (hkk : 0 < kk) (hFi : 0 < Fi) (hyi : 0 < yi) (hFj : 0 < Fj)
    (hyj : 0 < yj) (hne : yi * Fj ^ 2 - yj * Fi ^ 2 ≠ 0)
    (hne1 : yi * (kk * Fj) ^ 2 - yj * (kk * Fi) ^ 2 ≠ 0)
    (eDinv : Dinv = (yj ^ 2 * Fi ^ 2 - yi ^ 2 * Fj ^ 2) / (yi * Fj ^ 2 - yj * Fi ^ 2)) :
    (yj ^ 2 * (kk * Fi) ^ 2 - yi ^ 2 * (kk * Fj) ^ 2) / (yi * (kk * Fj) ^ 2 - yj * (kk * Fi) ^ 2) = Dinv := by
  subst eDinv
  field_simp

/-- Multiplying both fields by the same factor kk, with the two lowerings held fixed, divides the polarisability inferred from the two points by kk². -/
theorem inferred_polarisability_scales_as_inverse_square_of_field_factor (kk Fi yi Fj yj Ainv : ℝ) (hkk : 0 < kk) (hFi : 0 < Fi) (hyi : 0 < yi) (hFj : 0 < Fj)
    (hyj : 0 < yj) (hne : yj ^ 2 * Fi ^ 2 - yi ^ 2 * Fj ^ 2 ≠ 0)
    (hne1 : yj ^ 2 * (kk * Fi) ^ 2 - yi ^ 2 * (kk * Fj) ^ 2 ≠ 0)
    (eAinv : Ainv = 2 * yi * yj * (yj - yi) / (yj ^ 2 * Fi ^ 2 - yi ^ 2 * Fj ^ 2)) :
    2 * yi * yj * (yj - yi) / (yj ^ 2 * (kk * Fi) ^ 2 - yi ^ 2 * (kk * Fj) ^ 2) = Ainv / kk ^ 2 := by
  subst eAinv
  field_simp

end TwoStateModelOfLithiumIn
